import Mathlib

/-!
# Density fluctuations of ideal gases: long-wavelength structure factor and detailed balance

Two uncharged ideal gases serve as references for x-ray scattering from electrons. Throughout, th is the thermal energy k_BT.

The first theorem concerns a degenerate Fermi gas, and a is its chemical potential μ. To leading order in k_BT/E_F, with E_F the Fermi energy, μ = E_F and the density n is proportional to μ^(3/2), written (√a)^3. The long-wavelength structure factor is S(0) = k_BT (∂n/∂μ)/n, in which the proportionality constant cancels.

The second concerns a dilute gas with Boltzmann statistics. There a is the angular frequency ω (energy transfer ħω), q the wavenumber k, hb the reduced Planck constant ħ, and ms the particle mass m. The dynamic structure factor is taken to be the Gaussian S(k,ω) ∝ exp[−(ω − ω_R)²/(2Δ²)], with recoil frequency ω_R = ħk²/(2m) and variance Δ² = k²k_BT/m. All variables are positive.
-/

open Real

namespace DensityFluctuationsOfIdealGasesLong

/-- For a density n proportional to μ^(3/2), the expression k_BT (∂n/∂μ)/n for S(0) equals 3k_BT/(2μ). -/
theorem fermi_gas_long_wavelength_structure_factor (a th : ℝ) (ha : 0 < a) (hth : 0 < th) :
    th * deriv (fun a ↦ (√a) ^ 3) a / (√a) ^ 3 = 3 * th / (2 * a) := by
  have hder : HasDerivAt (fun a ↦ (√a) ^ 3) _ a :=
    ((hasDerivAt_id' _).sqrt (by positivity)).fun_pow 3
  rw [hder.deriv]
  grind

/-- The exponent of the recoil-shifted Gaussian at −ω minus its exponent at +ω equals −ħω/(k_BT), the exponent of the detailed-balance factor. -/
theorem recoil_gaussian_exponent_obeys_detailed_balance (a q hb ms th : ℝ) (ha : 0 < a) (hq : 0 < q) (hhb : 0 < hb) (hms : 0 < ms) (hth : 0 < th) :
    ((-((-a) - hb * q ^ 2 / (2 * ms)) ^ 2) + (a - hb * q ^ 2 / (2 * ms)) ^ 2) / (2 * q ^ 2 * th / ms) = (-hb) * a / th := by
  field_simp
  ring

end DensityFluctuationsOfIdealGasesLong
